import Mathlib

/-!
# Transverse magnetic focusing: motion on a circular Fermi contour and the chord of a distorted contour

Electrons in a two-dimensional conductor (y > 0, edge along x) move semiclassically, without interior scattering, in a field −B ẑ. The Lorentz force gives ħ dk_x/dt = eB v_y and ħ dk_y/dt = −eB v_x.

On a circular Fermi contour of radius kf, the wave vector is k_x = kf·sin(th + om·tt), k_y = kf·cos(th + om·tt). Here tt is the time since launch, th the launch angle from the edge normal, and om the cyclotron angular frequency.

The focusing fields are set by the longest chord of the contour perpendicular to the edge. For the distorted contour k = k₀(1 + et·cos(3·ph)), et is the distortion and ph the polar angle from the k_x axis. For 0 < ph < π, the perpendicular chord through the point at ph has length 2k₀(1 + et·cos(3·ph))·sin(ph). All variables are taken positive.
-/

open Real

namespace TransverseMagneticFocusingMotionOnA

/-- On the circular contour, the time derivative of k_x = kf·sin(th + om·tt) is om·kf·cos(th + om·tt), that is, om·k_y. -/
theorem time_derivative_of_kx_on_circular_contour (kf om tt th : ℝ) (hkf : 0 < kf) (hom : 0 < om) (htt : 0 < tt) (hth : 0 < th) :
    deriv (fun tt ↦ kf * sin (th + om * tt)) tt = om * kf * cos (th + om * tt) := by
  have hder : HasDerivAt (fun tt ↦ kf * sin (th + om * tt)) _ tt :=
    (((hasDerivAt_id' _).const_mul om).const_add th).sin.const_mul kf
  rw [hder.deriv]
  ring

/-- On the circular contour, the time derivative of k_y = kf·cos(th + om·tt) is −om·kf·sin(th + om·tt), that is, −om·k_x. -/
theorem time_derivative_of_ky_on_circular_contour (kf om tt th : ℝ) (hkf : 0 < kf) (hom : 0 < om) (htt : 0 < tt) (hth : 0 < th) :
    deriv (fun tt ↦ kf * cos (th + om * tt)) tt = (-om) * kf * sin (th + om * tt) := by
  have hder : HasDerivAt (fun tt ↦ kf * cos (th + om * tt)) _ tt :=
    (((hasDerivAt_id' _).const_mul om).const_add th).cos.const_mul kf
  rw [hder.deriv]
  ring

/-- The chord of the distorted contour perpendicular to the edge, in units of 2k₀, is (1 + et·cos(3·ph))·sin(ph). Its derivative with respect to the angle ph is (1 + et·cos(3·ph))·cos(ph) − 3·et·sin(3·ph)·sin(ph). -/
theorem angular_derivative_of_distorted_contour_chord (ph et : ℝ) (hph : 0 < ph) (het : 0 < et) :
    deriv (fun ph ↦ (1 + et * cos (3 * ph)) * sin ph) ph = (1 + et * cos (3 * ph)) * cos ph - 3 * et * sin (3 * ph) * sin ph := by
  have hder : HasDerivAt (fun ph ↦ (1 + et * cos (3 * ph)) * sin ph) _ ph :=
    ((((hasDerivAt_id' _).const_mul 3).cos.const_mul et).const_add 1).fun_mul (hasDerivAt_id' _).sin
  rw [hder.deriv]
  ring

end TransverseMagneticFocusingMotionOnA
